import Mathlib

/-!
# Onset of convection in a silicon melt layer in a vertical magnetic field

A horizontally unbounded silicon melt layer of depth L is heated from below in a vertical field B. Its surfaces are flat, stress-free, electrically insulating and at fixed temperatures. The Boussinesq approximation applies, the induced magnetic field is neglected, and disturbances are small straight rolls of wavenumber k.

X and Z are the horizontal and vertical coordinates, Wa the instantaneous vertical velocity amplitude, n the kinematic viscosity and ka the thermal diffusivity. gb = gβ is gravity times the volume expansion coefficient, and mm = σB²/ρ, with electrical conductivity σ and density ρ. K2 = k² + π²/L², x = (kL/π)², and dTx is the bottom-minus-top temperature difference at which rolls of wavenumber k set in. Onset occurs when the product of the buoyancy and temperature couplings equals that of the mechanical and thermal damping rates. The comments use ΔT∞ = π²·mm·ka/(gb·L), the strong-field threshold, and q = mm·L²/(π²·n).
-/

open Real

namespace OnsetOfConvectionInASilicon

/-- For the roll with horizontal velocity u = −π·Wa/(kL)·sin(kX)·cos(πZ/L) and vertical velocity w = Wa·cos(kX)·sin(πZ/L), ∂u/∂X = −∂w/∂Z at positive X and Z. -/
theorem roll_flow_is_divergence_free (X Z k L Wa : ℝ) (hX : 0 < X) (hZ : 0 < Z) (hk : 0 < k) (hL : 0 < L) (hWa : 0 < Wa) :
    deriv (fun X ↦ (-π) * Wa / (k * L) * sin (k * X) * cos (π * Z / L)) X = -deriv (fun Z ↦ Wa * cos (k * X) * sin (π * Z / L)) Z := by
  have hder1 : HasDerivAt (fun X ↦ (-π) * Wa / (k * L) * sin (k * X) * cos (π * Z / L)) _ X :=
    (((hasDerivAt_id' _).const_mul k).sin.const_mul ((-π) * Wa / (k * L))).mul_const (cos (π * Z / L))
  have hder2 : HasDerivAt (fun Z ↦ Wa * cos (k * X) * sin (π * Z / L)) _ Z :=
    (((hasDerivAt_id' _).const_mul π).div_const L).sin.const_mul (Wa * cos (k * X))
  rw [hder1.deriv, hder2.deriv]
  field_simp

/-- At the temperature difference dTx = L·K2/(gb·k²)·(π²·ka·mm/L² + ka·n·K2²), the coupling product gb·dTx·k²/(L·K2) equals the mechanical damping rate n·K2 + mm·π²/(L²·K2) times the thermal damping rate ka·K2. -/
theorem onset_difference_balances_coupling_and_damping (k L n mm gb ka K2 dTx : ℝ) (hk : 0 < k) (hL : 0 < L) (hn : 0 < n) (hmm : 0 < mm)
    (hgb : 0 < gb) (hka : 0 < ka) (eK2 : K2 = k ^ 2 + π ^ 2 / L ^ 2)
    (edTx : dTx = L * K2 / (gb * k ^ 2) * (π ^ 2 * ka * mm / L ^ 2 + ka * n * K2 ^ 2)) :
    gb * dTx * k ^ 2 / (L * K2) = (n * K2 + mm * π ^ 2 / (L ^ 2 * K2)) * ka * K2 := by
  subst edTx eK2
  field_simp
  ring

/-- With k = π√x/L, the onset temperature difference becomes ΔT∞·(1 + x)/x·(1 + (1 + x)²/q). -/
theorem onset_difference_in_dimensionless_wavenumber (x L n mm gb ka : ℝ) (hx : 0 < x) (hL : 0 < L) (hn : 0 < n) (hmm : 0 < mm) (hgb : 0 < gb)
    (hka : 0 < ka) :
    L * ((π * √x / L) ^ 2 + π ^ 2 / L ^ 2) / (gb * (π * √x / L) ^ 2) * (π ^ 2 * ka * mm / L ^ 2 + ka * n * ((π * √x / L) ^ 2 + π ^ 2 / L ^ 2) ^ 2) = π ^ 2 * mm * ka / (gb * L) * (1 + x) / x * (1 + (1 + x) ^ 2 * π ^ 2 * n / (mm * L ^ 2)) := by
  field_simp
  rw [Real.sq_sqrt (by positivity)]
  ring

/-- Inserting the condition for the critical roll, q = (1 + x)²(2x − 1) with x > 0 and x ≠ 1/2, reduces the factor (1 + x)/x·(1 + (1 + x)²/q) that multiplies ΔT∞ to 1 + 3/(2x − 1). -/
theorem onset_factor_under_critical_roll_condition (x : ℝ) (hx : 0 < x) (hne : (1 + x) ^ 2 * (2 * x - 1) ≠ 0) (hne1 : 2 * x - 1 ≠ 0) :
    (1 + x) / x * (1 + (1 + x) ^ 2 / ((1 + x) ^ 2 * (2 * x - 1))) = 1 + 3 / (2 * x - 1) := by
  grind

end OnsetOfConvectionInASilicon
